import Mathlib

/-!
# Material balance for the growth of germanium nitride in a closed ammonia ampoule

A closed, rigid ampoule at uniform temperature T holds germanium and an ideal gas of constant volume V. It is filled with an amount amtA of ammonia. A fraction a of this dissociates by NH₃ = ½ N₂ + (3/2) H₂, and the dissociation is then frozen. Nitride forms by 3 Ge + 4 NH₃ = Ge₃N₄ + 6 H₂. The symbol b is the total fraction of the initial ammonia consumed by both reactions, so the amount of Ge₃N₄ formed is amtA·(b − a)/4. The symbol y0 is the filling pressure amtA·R·T/V, which the undissociated ammonia would exert at T, divided by the standard pressure; R is the gas constant. The theorems are algebraic steps of the material balance, with amtA, a, b and y0 positive.
-/

open Real

namespace MaterialBalanceForTheGrowthOf

/-- The ammonia left after dissociation, amtA·(1 − a), less four times the amount of nitride formed, equals amtA·(1 − b). -/
theorem ammonia_amount_after_nitride_growth (amtA a b : ℝ) (hamtA : 0 < amtA) (ha : 0 < a) (hb : 0 < b) :
    amtA * (1 - a) - 4 * (amtA * (b - a) / 4) = amtA * (1 - b) := by
  ring

/-- The hydrogen from dissociation, (3/2)·a·amtA, plus six times the amount of nitride formed, equals (3/2)·b·amtA. -/
theorem hydrogen_amount_after_nitride_growth (amtA a b : ℝ) (hamtA : 0 < amtA) (ha : 0 < a) (hb : 0 < b) :
    3 * a * amtA / 2 + 6 * (amtA * (b - a) / 4) = 3 * b * amtA / 2 := by
  ring

/-- Before any nitride forms, the partial pressures of ammonia, (1 − a)·y0, hydrogen, (3/2)·a·y0, and nitrogen, a·y0/2, add up to (1 + a)·y0, all in units of the standard pressure. -/
theorem total_pressure_before_nitride_growth (y0 a : ℝ) (hy0 : 0 < y0) (ha : 0 < a) :
    (1 - a) * y0 + 3 * a * y0 / 2 + a * y0 / 2 = (1 + a) * y0 := by
  ring

end MaterialBalanceForTheGrowthOf
